import Mathlib

/-!
# Thin-plate spline and kriging of a wafer map, mode by mode

Wafer heights are read with uncorrelated noise of standard deviation sg. The thin-plate spline minimises squared residuals plus la times the bending integral. Kriging models the surface as a plane plus a random field of generalized covariance bb·G, where G(r) = r²ln(r/ℓ)/(8π), ℓ any length. Both problems split into modes: orthonormal site-weight vectors that annihilate planes and diagonalise G. For one mode, ka is its eigenvalue; ze, be and t are the components along it of the readings, spline weights and kriging weights. The covariance of ze with the least-squares plane's error (true minus fitted height) at the prediction point is bb·rh.

Taken as given: the mode contributes (ze − ka·be)² + la·ka·be² to the spline objective and adds t²(bb·ka + sg²) − 2·t·bb·rh to the plane's mean square error; ka, la, bb and sg are positive.
-/

open Real

namespace ThinPlateSplineAndKrigingOf

/-- The derivative of one mode's contribution to the spline objective with respect to its spline coefficient be is 2·ka·((ka + la)·be − ze). -/
theorem spline_mode_objective_derivative (ka la be ze : ℝ) (hka : 0 < ka) (hla : 0 < la) :
    deriv (fun be ↦ (ze - ka * be) ^ 2 + la * ka * be ^ 2) be = 2 * ka * ((ka + la) * be - ze) := by
  have hder : HasDerivAt (fun be ↦ (ze - ka * be) ^ 2 + la * ka * be ^ 2) _ be :=
    ((((hasDerivAt_id' _).const_mul ka).const_sub ze).fun_pow 2).fun_add (((hasDerivAt_id' _).fun_pow 2).const_mul (la * ka))
  rw [hder.deriv]
  ring

/-- The derivative of one mode's contribution to the mean square prediction error with respect to its kriging coefficient t is 2·(bb·ka + sg²)·(t − rh/(ka + sg²/bb)). -/
theorem kriging_mode_error_derivative (ka bb sg t rh : ℝ) (hka : 0 < ka) (hbb : 0 < bb) (hsg : 0 < sg) :
    deriv (fun t ↦ t ^ 2 * (bb * ka + sg ^ 2) - 2 * t * bb * rh) t = 2 * (bb * ka + sg ^ 2) * (t - rh / (ka + sg ^ 2 / bb)) := by
  have hder : HasDerivAt (fun t ↦ t ^ 2 * (bb * ka + sg ^ 2) - 2 * t * bb * rh) _ t :=
    (((hasDerivAt_id' _).fun_pow 2).mul_const (bb * ka + sg ^ 2)).fun_sub ((((hasDerivAt_id' _).const_mul 2).mul_const bb).mul_const rh)
  rw [hder.deriv]
  field_simp
  ring

/-- At the kriging coefficient t = rh/(ka + sg²/bb), the mode's contribution to the mean square prediction error equals −bb²·rh²/(bb·ka + sg²). -/
theorem kriging_mode_error_at_stationary_coefficient (ka bb sg rh : ℝ) (hka : 0 < ka) (hbb : 0 < bb) (hsg : 0 < sg) :
    (rh / (ka + sg ^ 2 / bb)) ^ 2 * (bb * ka + sg ^ 2) - 2 * (rh / (ka + sg ^ 2 / bb)) * bb * rh = (-bb ^ 2) * rh ^ 2 / (bb * ka + sg ^ 2) := by
  field_simp
  ring

end ThinPlateSplineAndKrigingOf
